import Mathlib

/-!
# One-phonon emission from an acceptor quartet in a magnetic field

A magnetic field splits the J = 3/2 quartet of an acceptor in silicon, and strain couples its levels to phonons. The phonons belong to an isotropic, nondispersive medium in thermal equilibrium, and emission follows the golden rule.

w is the angular frequency of the phonon, vv the sound velocity of one acoustic branch, rr the mass density, Vol the volume of the medium and hb the reduced Planck constant. The branch has Vol·(w/vv)³/(6π²) modes up to w. The squared strain amplitude of one phonon is hb·(w/vv)²/(2·rr·Vol·w), without the factors for direction, polarisation and occupation.

x is the phonon energy divided by the thermal energy k_B·T. It is proportional to the field at fixed temperature, where the emission rate is proportional to x³/(1 − exp(−x)).
-/

open Real

namespace OnePhononEmissionFromAnAcceptor

/-- The golden-rule factor 2π/hb, the number of modes of one branch per unit energy and the squared strain amplitude of one phonon multiply to w³/(2π·hb·rr·vv⁵). -/
theorem golden_rule_prefactor_of_one_phonon_emission (w vv rr Vol hb : ℝ) (hw : 0 < w) (hvv : 0 < vv) (hrr : 0 < rr) (hVol : 0 < Vol)
    (hhb : 0 < hb) :
    2 * π / hb * deriv (fun w ↦ Vol * (w / vv) ^ 3 / (6 * π ^ 2)) w / hb * hb * (w / vv) ^ 2 / (2 * rr * Vol * w) = w ^ 3 / (2 * π * hb * rr * vv ^ 5) := by
  have hder : HasDerivAt (fun w ↦ Vol * (w / vv) ^ 3 / (6 * π ^ 2)) _ w :=
    ((((hasDerivAt_id' _).div_const vv).fun_pow 3).const_mul Vol).div_const (6 * π ^ 2)
  rw [hder.deriv]
  grind

/-- At fixed temperature, the local exponent of the emission rate in the field is 3 − x/(exp(x) − 1). -/
theorem field_exponent_of_thermal_emission_rate (x : ℝ) (hx : 0 < x) (hne : 1 - exp (-x) ≠ 0) (hne1 : exp x - 1 ≠ 0) :
    x * deriv (fun x ↦ log (x ^ 3 / (1 - exp (-x)))) x = 3 - x / (exp x - 1) := by
  have hder : HasDerivAt (fun x ↦ log (x ^ 3 / (1 - exp (-x)))) _ x :=
    (((hasDerivAt_id' _).fun_pow 3).fun_div ((hasDerivAt_id' _).fun_neg.exp.const_sub 1) hne).log (by positivity)
  rw [hder.deriv]
  simp only [Real.exp_add, Real.exp_sub, Real.exp_neg]
  field_simp
  ring

end OnePhononEmissionFromAnAcceptor
